import Mathlib

/-!
# Nitrogen uptake from NO at an oxide-covered SiC interface

NO diffuses through a SiO₂ film of constant thickness X to the flat SiO₂/SiC interface and reacts there. D is its constant diffusivity in the oxide. Cs is the dissolved NO concentration at the outer oxide surface, which is held fixed, and Ci is the one at the interface. The interface has N equivalent sites per area, and y is the fraction of them that is filled, starting from zero. Each reacting NO fills one site with one nitrogen atom, permanently. The reaction rate per area is k(1 − y)Ci, where k is the rate constant of the bare interface, with the unit of a velocity. NO is neither made nor consumed inside the oxide, and the concentration profile is taken as quasi-steady, hence linear. log is the natural logarithm.
-/

open Real

namespace NitrogenUptakeFromNoAtAn

/-- With the interface concentration Ci = Cs/(1 + kX(1 − y)/D), the diffusion flux of NO through the oxide equals the reaction rate at the partly filled interface. -/
theorem diffusion_flux_eq_reaction_rate (X D k Cs y Ci : ℝ) (hX : 0 < X) (hD : 0 < D) (hk : 0 < k) (hCs : 0 < Cs) (hy : 0 < y)
    (hne : 1 + k * X * (1 - y) / D ≠ 0) (eCi : Ci = Cs / (1 + k * X * (1 - y) / D)) :
    D * (Cs - Ci) / X = k * (1 - y) * Ci := by
  subst eCi
  grind

/-- With the same interface concentration, the reaction rate per area equals Cs divided by the sum of the diffusion resistance X/D and the reaction resistance 1/(k(1 − y)). -/
theorem reaction_rate_eq_series_resistance_form (X D k Cs y Ci : ℝ) (hX : 0 < X) (hD : 0 < D) (hk : 0 < k) (hCs : 0 < Cs) (hy : 0 < y)
    (hne : 1 + k * X * (1 - y) / D ≠ 0) (hne1 : X / D + 1 / (k * (1 - y)) ≠ 0)
    (hne2 : k * (1 - y) ≠ 0) (eCi : Ci = Cs / (1 + k * X * (1 - y) / D)) :
    k * (1 - y) * Ci = Cs / (X / D + 1 / (k * (1 - y))) := by
  subst eCi
  grind

/-- The growth rate of the NO store in the oxide divided by the uptake flux, (X/(2N)) dCi/dy, equals (Cs X/(2N))(kX/D)/(1 + kX(1 − y)/D)². -/
theorem stored_no_growth_to_uptake_ratio (X D k Cs N y : ℝ) (hX : 0 < X) (hD : 0 < D) (hk : 0 < k) (hCs : 0 < Cs) (hN : 0 < N)
    (hy : 0 < y) (hne : 1 + k * X * (1 - y) / D ≠ 0)
    (hne1 : (1 + k * X * (1 - y) / D) ^ 2 ≠ 0) :
    X / (2 * N) * deriv (fun y ↦ Cs / (1 + k * X * (1 - y) / D)) y = Cs * X / (2 * N) * (k * X / D) / (1 + k * X * (1 - y) / D) ^ 2 := by
  have hder : HasDerivAt (fun y ↦ Cs / (1 + k * X * (1 - y) / D)) _ y :=
    (hasDerivAt_const _ Cs).fun_div (((((hasDerivAt_id' _).const_sub 1).const_mul (k * X)).div_const D).const_add 1) hne
  rw [hder.deriv]
  ring

/-- The exposure time to reach the filled fraction y, multiplied by Cs/N, is Xy/D − log(1 − y)/k with site filling and y(X/D + 1/k) with the bare-interface rate constant kept throughout. The first minus the second is (−log(1 − y) − y)/k. -/
theorem scaled_exposure_time_difference (X D k y : ℝ) (hX : 0 < X) (hD : 0 < D) (hk : 0 < k) (hy : 0 < y) :
    X * y / D - log (1 - y) / k - y * (X / D + 1 / k) = ((-log (1 - y)) - y) / k := by
  ring

end NitrogenUptakeFromNoAtAn
